import Mathlib

/-!
# Thermodynamics of a tunnelling Li⁺ ion in KCl

A Li⁺ ion on a K⁺ site of KCl tunnels between equivalent potential wells. Ions on different sites are taken not to interact, and only the tunnelling states of the wells count. The matrix element between neighbouring wells is −η, with η > 0.

With eight wells along ⟨111⟩ and tunnelling along the cube edges, the ion is equivalent to three independent two-level systems, each with energies −η and +η. In the first theorem et is η and t is the thermal energy kT.

With six wells along ⟨100⟩ and tunnelling through 90°, the levels are −4η (one state), 0 (three states) and +2η (two states). In the second theorem y is the ratio η/kT.
-/

open Real

namespace ThermodynamicsOfATunnellingLiIon

/-- Minus the free energy of one two-level system, t ln(2 cosh(et/t)), has the derivative ln(2 cosh(et/t)) − (et/t) tanh(et/t) with respect to t at fixed et. This is the entropy of that system in units of k. -/
theorem two_level_entropy_from_free_energy (t et : ℝ) (ht : 0 < t) (het : 0 < et) :
    deriv (fun t ↦ t * log (2 * cosh (et / t))) t = log (2 * cosh (et / t)) - et / t * tanh (et / t) := by
  have hder : HasDerivAt (fun t ↦ t * log (2 * cosh (et / t))) _ t :=
    (hasDerivAt_id' _).fun_mul ((((hasDerivAt_const _ et).fun_div (hasDerivAt_id' _) (by positivity)).cosh.const_mul 2).log (by positivity))
  rw [hder.deriv]
  simp only [Real.sinh_eq, Real.cosh_eq, Real.tanh_eq_sinh_div_cosh]
  field_simp
  ring

/-- The logarithm of the six-well partition function Z = e^(4y) + 3 + 2e^(−2y) has the derivative (4e^(4y) − 4e^(−2y))/Z with respect to y. This is minus the mean energy of the ion in units of η. -/
theorem deriv_log_partition_function_six_wells (y : ℝ) (hy : 0 < y) :
    deriv (fun y ↦ log (exp (4 * y) + 3 + 2 * exp ((-2) * y))) y = (4 * exp (4 * y) - 4 * exp ((-2) * y)) / (exp (4 * y) + 3 + 2 * exp ((-2) * y)) := by
  have hder : HasDerivAt (fun y ↦ log (exp (4 * y) + 3 + 2 * exp ((-2) * y))) _ y :=
    ((((hasDerivAt_id' _).const_mul 4).exp.add_const 3).fun_add (((hasDerivAt_id' _).const_mul (-2)).exp.const_mul 2)).log (by positivity)
  rw [hder.deriv]
  ring

end ThermodynamicsOfATunnellingLiIon
